import Mathlib

/-!
# Afterglow at a floating wall: mean ion impact energy and electron cooling

A plasma is switched off at electron temperature T₀ (energy units). Maxwellian electrons (mass m, temperature T) and cold, singly charged ions (mass M) are lost to a floating wall through a thin collisionless sheath, with constant loss length d and no heating, ionization or recombination. The sheath drop in units of T/e is sx = ½ln(M/(2πm)). Ions strike with energy E = (sx+½)T. With wall cooling alone, the fraction striking below E is (E/E₀)^p, where E₀ = (sx+½)T₀ and p = 3/(2(1+sx)), so their mean energy is E₀p/(1+p).

Elastic collisions with cold gas additionally cool the electrons at a constant relative rate κ. Then y = √(T/T₀) obeys dy/dt = −y(y+et). Here t is the time since switch-off in units of τ = 3d√(M/T₀)/(1+sx), and et = κτ/2 measures the gas cooling.
-/

open Real

namespace AfterglowAtAFloatingWallMean

/-- For sx > 0, the mean ion impact energy in units of T₀ under wall cooling alone, (sx + ½)p/(1 + p) with p = 3/(2(1 + sx)), equals 3/2 − 6/(2sx + 5). -/
theorem mean_impact_energy_closed_form (sx : ℝ) (hsx : 0 < sx) :
    (sx + 1 / 2) * (3 / (2 * (1 + sx))) / (1 + 3 / (2 * (1 + sx))) = 3 / 2 - 6 / (2 * sx + 5) := by
  field_simp
  ring

/-- For t > 0, et > 0 and a nonzero denominator, the function y(t) = et/((1 + et)·exp(et·t) − 1) satisfies dy/dt = −y(y + et), the equation for √(T/T₀) under combined wall and gas cooling. -/
theorem explicit_solution_satisfies_wall_and_gas_cooling_equation (t et : ℝ) (ht : 0 < t) (het : 0 < et) (hne : (1 + et) * exp (et * t) - 1 ≠ 0) :
    deriv (fun t ↦ et / ((1 + et) * exp (et * t) - 1)) t = (-(et / ((1 + et) * exp (et * t) - 1))) * (et / ((1 + et) * exp (et * t) - 1) + et) := by
  have hder : HasDerivAt (fun t ↦ et / ((1 + et) * exp (et * t) - 1)) _ t :=
    (hasDerivAt_const _ et).fun_div ((((hasDerivAt_id' _).const_mul et).exp.const_mul (1 + et)).sub_const 1) hne
  rw [hder.deriv]
  field_simp
  ring

end AfterglowAtAFloatingWallMean
